import Mathlib

/-!
# Site exclusion: occupation of a one-particle cavity and vacancies near a grain boundary

A cavity holds at most one classical particle at temperature T and chemical potential μ. Its grand partition function is 1 + z, where z = exp(βμ) Λ⁻³ ∫ exp(−βv) d³r, integrated over the cavity, with β = 1/(k_B T), thermal wavelength Λ and external potential v. The mean occupation is η = z/(1 + z).

In an oxide model, each oxygen site holds at most one vacancy of charge q, and immobile acceptors neutralise the grain interior, whose vacancy fraction is cc. Near a grain boundary, u = βqφ, where φ is the mean-field electrostatic potential, zero deep in the grains. The local vacancy fraction is ρ = cc·exp(−u)/(1 − cc + cc·exp(−u)). Poisson's equation reads ℓ² d²u/dx² = 1 − ρ/cc, with x the distance from the boundary and ℓ a screening length.
-/

open Real

namespace SiteExclusionOccupationOfAOne

/-- For z > 0, z times the derivative with respect to z of ln(1 + z), the logarithm of the cavity's grand partition function, equals the mean occupation z/(1 + z). -/
theorem log_partition_derivative_eq_mean_occupation (z : ℝ) (hz : 0 < z) :
    z * deriv (fun z ↦ log (1 + z)) z = z / (1 + z) := by
  have hder : HasDerivAt (fun z ↦ log (1 + z)) _ z :=
    ((hasDerivAt_id' _).const_add 1).log (by positivity)
  rw [hder.deriv]
  ring

/-- For z > 0, the mean occupation η = z/(1 + z) satisfies z dη/dz = η(1 − η), the product of the probabilities that the cavity is occupied and that it is empty. -/
theorem occupation_response_eq_occupied_times_empty_probability (z : ℝ) (hz : 0 < z) :
    z * deriv (fun z ↦ z / (1 + z)) z = z / (1 + z) * (1 - z / (1 + z)) := by
  have hder : HasDerivAt (fun z ↦ z / (1 + z)) _ z :=
    (hasDerivAt_id' _).fun_div ((hasDerivAt_id' _).const_add 1) (by positivity)
  rw [hder.deriv]
  field_simp

/-- For cc > 0, u > 0 and 1 − cc + cc·exp(−u) ≠ 0, the derivative of u + ln(1 − cc + cc·exp(−u))/cc with respect to u is 1 − exp(−u)/(1 − cc + cc·exp(−u)). This is the source term 1 − ρ/cc of Poisson's equation. -/
theorem space_charge_antiderivative_of_poisson_source (cc u : ℝ) (hcc : 0 < cc) (hu : 0 < u) (hne : 1 - cc + cc * exp (-u) ≠ 0) :
    deriv (fun u ↦ u + log (1 - cc + cc * exp (-u)) / cc) u = 1 - exp (-u) / (1 - cc + cc * exp (-u)) := by
  have hder : HasDerivAt (fun u ↦ u + log (1 - cc + cc * exp (-u)) / cc) _ u :=
    (hasDerivAt_id' _).fun_add (((((hasDerivAt_id' _).fun_neg.exp.const_mul cc).const_add (1 - cc)).log hne).div_const cc)
  rw [hder.deriv]
  field_simp
  ring

end SiteExclusionOccupationOfAOne
